import Mathlib

/-!
# Capillary attraction of two elastic walls

Two equal upright elastic walls, clamped at the foot and free at the tip, have liquid filling the gap between them, with the meniscus at the tips. The capillary pressure set by the tip gap is taken to act uniformly over the whole height. g is the gap between the undeformed walls; u1 and u2 are the tip displacements, each positive towards the other wall, and u is their common value when they are equal. k is the wall stiffness, as uniform pressure per tip displacement, and c is the surface tension times the cosine of the contact angle. The net inward pressure on the first wall is 2c/(g − u1 − u2) − k·u1. Equilibrium with equal displacements means c = k·u·(g − 2u)/2.
-/

open Real

namespace CapillaryAttractionOfTwoElasticWalls

/-- For equal tip displacements u, the product of u and the tip gap g − 2u equals g²/8 minus twice the square of u − g/4. -/
theorem displacement_times_tip_gap_complete_square (g u : ℝ) (hg : 0 < g) (hu : 0 < u) :
    u * (g - 2 * u) = g ^ 2 / 8 - 2 * (u - g / 4) ^ 2 := by
  ring

/-- When both tips shift in the same direction in space by equal amounts, the restoring stiffness of the first wall, obtained from the derivatives of its net inward pressure, is k. -/
theorem stiffness_of_same_direction_mode (g c k u1 u2 : ℝ) (hg : 0 < g) (hc : 0 < c) (hk : 0 < k) (hu1 : 0 < u1) (hu2 : 0 < u2)
    (hne : g - u1 - u2 ≠ 0) :
    -(deriv (fun u1 ↦ 2 * c / (g - u1 - u2) - k * u1) u1 - deriv (fun u2 ↦ 2 * c / (g - u1 - u2) - k * u1) u2) = k := by
  have hder1 : HasDerivAt (fun u1 ↦ 2 * c / (g - u1 - u2) - k * u1) _ u1 :=
    ((hasDerivAt_const _ (2 * c)).fun_div (((hasDerivAt_id' _).const_sub g).sub_const u2) hne).fun_sub ((hasDerivAt_id' _).const_mul k)
  have hder2 : HasDerivAt (fun u2 ↦ 2 * c / (g - u1 - u2) - k * u1) _ u2 :=
    ((hasDerivAt_const _ (2 * c)).fun_div ((hasDerivAt_id' _).const_sub (g - u1)) hne).sub_const (k * u1)
  rw [hder1.deriv, hder2.deriv]
  ring

/-- When both tips move towards each other by equal amounts from an equilibrium with common displacement u, the restoring stiffness of the first wall is k(g − 4u)/(g − 2u). -/
theorem stiffness_of_approach_mode_at_equilibrium (g k u : ℝ) (hg : 0 < g) (hk : 0 < k) (hu : 0 < u) (hne : g - u - u ≠ 0)
    (hne1 : g - 2 * u ≠ 0) :
    -(deriv (fun u1 ↦ 2 * (k * u * (g - 2 * u) / 2) / (g - u1 - u) - k * u1) u + deriv (fun u2 ↦ 2 * (k * u * (g - 2 * u) / 2) / (g - u - u2) - k * u) u) = k * (g - 4 * u) / (g - 2 * u) := by
  have hder1 : HasDerivAt (fun u1 ↦ 2 * (k * u * (g - 2 * u) / 2) / (g - u1 - u) - k * u1) _ u :=
    ((hasDerivAt_const _ (2 * (k * u * (g - 2 * u) / 2))).fun_div (((hasDerivAt_id' _).const_sub g).sub_const u) (by positivity)).fun_sub ((hasDerivAt_id' _).const_mul k)
  have hder2 : HasDerivAt (fun u2 ↦ 2 * (k * u * (g - 2 * u) / 2) / (g - u - u2) - k * u) _ u :=
    ((hasDerivAt_const _ (2 * (k * u * (g - 2 * u) / 2))).fun_div ((hasDerivAt_id' _).const_sub (g - u)) (by positivity)).sub_const (k * u)
  rw [hder1.deriv, hder2.deriv]
  grind

end CapillaryAttractionOfTwoElasticWalls
